# Balancing discretization and cutoff errors in a model of even-tempered Gaussian sets

For positive constants $A$, $c$, $n$, the larger of the two model errors $e^{-A/h}$ and $e^{-cnh}$ is minimized over $h>0$ at the single point $h_*=\sqrt{A/(cn)}$, where it equals $e^{-\sqrt{Acn}}$. The infimum of the sum of the two errors lies between $e^{-\sqrt{Acn}}$ and $2e^{-\sqrt{Acn}}$.

```lean
import Mathlib

open Set Filter Topology

namespace EvenTemperedError

noncomputable section

/-- Model discretization error `exp (-A / h)` at logarithmic exponent spacing `h = ln β`. -/
def discErr (A h : ℝ) : ℝ := Real.exp (-(A / h))

/-- Model cutoff error `exp (-c n h)` of a set of size `n` at logarithmic spacing `h`. -/
def cutErr (c n h : ℝ) : ℝ := Real.exp (-(c * n * h))

/-- The larger of the discretization error and the cutoff error. -/
def maxErr (A c n h : ℝ) : ℝ := max (discErr A h) (cutErr c n h)

/-- The sum of the discretization error and the cutoff error. -/
def sumErr (A c n h : ℝ) : ℝ := discErr A h + cutErr c n h

/-- The balanced spacing `√(A / (c n))`. -/
def hOpt (A c n : ℝ) : ℝ := Real.sqrt (A / (c * n))

/-- The root-exponential error level `exp (-√(A c n))`. -/
def errOpt (A c n : ℝ) : ℝ := Real.exp (-Real.sqrt (A * c * n))

/-- The infimum of the summed error over all spacings `h > 0`. -/
def bestSumErr (A c n : ℝ) : ℝ := sInf (sumErr A c n '' Ioi 0)

variable {A c n : ℝ}

/-- The balanced spacing is positive, and there both exponents `A / h` and `c n h`
equal `√(A c n)`. -/
theorem hOpt_balance (hA : 0 < A) (hc : 0 < c) (hn : 0 < n) :
    0 < hOpt A c n ∧ A / hOpt A c n = Real.sqrt (A * c * n) ∧
      c * n * hOpt A c n = Real.sqrt (A * c * n) := by
  have hk : 0 < c * n := mul_pos hc hn
  have hq : 0 < A / (c * n) := div_pos hA hk
  have hpos : 0 < hOpt A c n := Real.sqrt_pos.mpr hq
  have hsq : hOpt A c n * hOpt A c n = A / (c * n) := Real.mul_self_sqrt hq.le
  -- the balance condition `c n h² = A`
  have hsq' : hOpt A c n * hOpt A c n * (c * n) = A := (eq_div_iff hk.ne').mp hsq
  have h2 : Real.sqrt (A * c * n) = c * n * hOpt A c n := by
    have hs : A * c * n = (c * n * hOpt A c n) ^ 2 := by
      linear_combination (-(c * n)) * hsq'
    rw [hs]
    exact Real.sqrt_sq (mul_pos hk hpos).le
  refine ⟨hpos, ?_, h2.symm⟩
  rw [h2, div_eq_iff hpos.ne']
  linear_combination -hsq'

/-- The discretization error grows strictly with the spacing `h > 0`. -/
theorem discErr_strictMonoOn (hA : 0 < A) : StrictMonoOn (discErr A) (Ioi 0) := by
  intro x hx y _ hxy
  have h : A / y < A / x := div_lt_div_of_pos_left hA (mem_Ioi.mp hx) hxy
  unfold discErr
  exact Real.exp_lt_exp.mpr (by linarith)

/-- The cutoff error falls strictly with the spacing `h`. -/
theorem cutErr_strictAnti (hc : 0 < c) (hn : 0 < n) : StrictAnti (cutErr c n) := by
  intro x y hxy
  have h : c * n * x < c * n * y := mul_lt_mul_of_pos_left hxy (mul_pos hc hn)
  unfold cutErr
  exact Real.exp_lt_exp.mpr (by linarith)

/-- At the balanced spacing both errors equal `exp (-√(A c n))`. -/
theorem errors_at_hOpt (hA : 0 < A) (hc : 0 < c) (hn : 0 < n) :
    discErr A (hOpt A c n) = errOpt A c n ∧ cutErr c n (hOpt A c n) = errOpt A c n := by
  obtain ⟨_, h1, h2⟩ := hOpt_balance hA hc hn
  constructor
  · unfold discErr errOpt
    rw [h1]
  · unfold cutErr errOpt
    rw [h2]

/-- At any positive spacing other than the balanced one, the larger error strictly exceeds
`exp (-√(A c n))`. -/
theorem errOpt_lt_maxErr (hA : 0 < A) (hc : 0 < c) (hn : 0 < n) {h : ℝ} (hh : 0 < h)
    (hne : h ≠ hOpt A c n) : errOpt A c n < maxErr A c n h := by
  obtain ⟨e1, e2⟩ := errors_at_hOpt hA hc hn
  have hpos := (hOpt_balance hA hc hn).1
  rcases lt_or_gt_of_ne hne with hl | hg
  · -- spacing too fine: the cutoff error is too large
    calc errOpt A c n = cutErr c n (hOpt A c n) := e2.symm
      _ < cutErr c n h := cutErr_strictAnti hc hn hl
      _ ≤ maxErr A c n h := le_max_right _ _
  · -- spacing too coarse: the discretization error is too large
    calc errOpt A c n = discErr A (hOpt A c n) := e1.symm
      _ < discErr A h := discErr_strictMonoOn hA (mem_Ioi.mpr hpos) (mem_Ioi.mpr hh) hg
      _ ≤ maxErr A c n h := le_max_left _ _

/-- Over `h > 0` the larger of the two errors has minimum `exp (-√(A c n))`, attained at
`h = √(A / (c n))` and nowhere else. -/
theorem maxErr_unique_min (hA : 0 < A) (hc : 0 < c) (hn : 0 < n) :
    0 < hOpt A c n ∧ maxErr A c n (hOpt A c n) = errOpt A c n ∧
      ∀ h, 0 < h → errOpt A c n ≤ maxErr A c n h ∧
        (maxErr A c n h = errOpt A c n ↔ h = hOpt A c n) := by
  obtain ⟨e1, e2⟩ := errors_at_hOpt hA hc hn
  have hval : maxErr A c n (hOpt A c n) = errOpt A c n := by
    unfold maxErr
    rw [e1, e2, max_self]
  refine ⟨(hOpt_balance hA hc hn).1, hval, fun h hh => ⟨?_, ?_, ?_⟩⟩
  · by_cases he : h = hOpt A c n
    · rw [he, hval]
    · exact (errOpt_lt_maxErr hA hc hn hh he).le
  · intro heq
    by_contra he
    exact (errOpt_lt_maxErr hA hc hn hh he).ne' heq
  · intro he
    rw [he, hval]

/-- In terms of the ratio `β > 1` with `h = ln β`: the larger error is at least
`exp (-√(A c n))`, with equality exactly at `β = exp √(A / (c n))`, which exceeds one. -/
theorem maxErr_unique_min_ratio (hA : 0 < A) (hc : 0 < c) (hn : 0 < n) :
    1 < Real.exp (hOpt A c n) ∧
      ∀ β, 1 < β → errOpt A c n ≤ maxErr A c n (Real.log β) ∧
        (maxErr A c n (Real.log β) = errOpt A c n ↔ β = Real.exp (hOpt A c n)) := by
  obtain ⟨hpos, _, hmin⟩ := maxErr_unique_min hA hc hn
  refine ⟨?_, fun β hβ => ?_⟩
  · have := Real.add_one_le_exp (hOpt A c n)
    linarith
  · obtain ⟨hle, hiff⟩ := hmin (Real.log β) (Real.log_pos hβ)
    have hβ0 : 0 < β := by linarith
    refine ⟨hle, hiff.trans ⟨fun h => ?_, fun h => ?_⟩⟩
    · rw [← h, Real.exp_log hβ0]
    · rw [h, Real.log_exp]

/-- The summed error lies strictly above the larger error and is at most twice it. -/
theorem maxErr_lt_sumErr_le (A c n h : ℝ) :
    maxErr A c n h < sumErr A c n h ∧ sumErr A c n h ≤ 2 * maxErr A c n h := by
  have p1 : 0 < discErr A h := Real.exp_pos _
  have p2 : 0 < cutErr c n h := Real.exp_pos _
  have q1 := le_max_left (discErr A h) (cutErr c n h)
  have q2 := le_max_right (discErr A h) (cutErr c n h)
  unfold maxErr sumErr
  exact ⟨max_lt (by linarith) (by linarith), by linarith⟩

/-- `bestSumErr` is the greatest lower bound of the summed error over `h > 0`, and it lies
between `exp (-√(A c n))` and twice that value. -/
theorem bestSumErr_bounds (hA : 0 < A) (hc : 0 < c) (hn : 0 < n) :
    IsGLB (sumErr A c n '' Ioi 0) (bestSumErr A c n) ∧
      errOpt A c n ≤ bestSumErr A c n ∧ bestSumErr A c n ≤ 2 * errOpt A c n := by
  obtain ⟨hpos, hval, hmin⟩ := maxErr_unique_min hA hc hn
  have hmem : sumErr A c n (hOpt A c n) ∈ sumErr A c n '' Ioi 0 :=
    ⟨hOpt A c n, mem_Ioi.mpr hpos, rfl⟩
  have hne : (sumErr A c n '' Ioi 0).Nonempty := ⟨_, hmem⟩
  -- the minimum of the maximum bounds every sum from below
  have hlb : errOpt A c n ∈ lowerBounds (sumErr A c n '' Ioi 0) := by
    rintro _ ⟨h, hh, rfl⟩
    exact (hmin h (mem_Ioi.mp hh)).1.trans (maxErr_lt_sumErr_le A c n h).1.le
  have hbdd : BddBelow (sumErr A c n '' Ioi 0) := ⟨_, hlb⟩
  refine ⟨⟨?_, ?_⟩, ?_, ?_⟩
  · intro x hx
    exact csInf_le hbdd hx
  · intro x hx
    exact le_csInf hne (fun b hb => hx hb)
  · exact le_csInf hne (fun b hb => hlb hb)
  · -- evaluate the sum at the balanced spacing
    calc bestSumErr A c n ≤ sumErr A c n (hOpt A c n) := csInf_le hbdd hmem
      _ ≤ 2 * maxErr A c n (hOpt A c n) := (maxErr_lt_sumErr_le A c n _).2
      _ = 2 * errOpt A c n := by rw [hval]

/-- For a tolerance `0 < ε < 1`, some spacing `h > 0` brings the larger error to at most `ε`
exactly when the size satisfies `n ≥ (ln ε)² / (A c)`. -/
theorem size_for_tolerance (hA : 0 < A) (hc : 0 < c) (hn : 0 < n) {ε : ℝ}
    (h0 : 0 < ε) (h1 : ε < 1) :
    (∃ h, 0 < h ∧ maxErr A c n h ≤ ε) ↔ (Real.log ε) ^ 2 / (A * c) ≤ n := by
  obtain ⟨hpos, hval, hmin⟩ := maxErr_unique_min hA hc hn
  have hl : Real.log ε < 0 := Real.log_neg h0 h1
  -- take logarithms and square
  have key : errOpt A c n ≤ ε ↔ (Real.log ε) ^ 2 / (A * c) ≤ n := by
    unfold errOpt
    rw [← Real.le_log_iff_exp_le h0, neg_le, Real.le_sqrt' (neg_pos.mpr hl),
      div_le_iff₀ (mul_pos hA hc)]
    constructor <;> intro h <;> nlinarith [h]
  rw [← key]
  constructor
  · rintro ⟨h, hh, hle⟩
    exact (hmin h hh).1.trans hle
  · intro hle
    exact ⟨hOpt A c n, hpos, hval.trans_le hle⟩

/-- The infimum of the summed model error tends to zero as the number of functions grows. -/
theorem bestSumErr_tendsto_zero (hA : 0 < A) (hc : 0 < c) :
    Tendsto (fun N : ℕ => bestSumErr A c (N : ℝ)) atTop (𝓝 0) := by
  have h1 : Tendsto (fun N : ℕ => A * c * (N : ℝ)) atTop atTop :=
    Tendsto.const_mul_atTop (mul_pos hA hc) tendsto_natCast_atTop_atTop
  have h2 : Tendsto (fun N : ℕ => Real.sqrt (A * c * (N : ℝ))) atTop atTop :=
    tendsto_atTop.mpr fun b => (h1.eventually_ge_atTop (b ^ 2)).mono
      fun N hN => (le_abs_self b).trans (Real.abs_le_sqrt hN)
  have h3 : Tendsto (fun N : ℕ => errOpt A c (N : ℝ)) atTop (𝓝 0) :=
    Real.tendsto_exp_neg_atTop_nhds_zero.comp h2
  have h4 : Tendsto (fun N : ℕ => 2 * errOpt A c (N : ℝ)) atTop (𝓝 0) := by
    simpa using h3.const_mul 2
  -- squeeze between the two root-exponential bounds
  refine tendsto_of_tendsto_of_tendsto_of_le_of_le' h3 h4 ?_ ?_
  · filter_upwards [eventually_gt_atTop (0 : ℕ)] with N hN
    exact (bestSumErr_bounds hA hc (Nat.cast_pos.mpr hN)).2.1
  · filter_upwards [eventually_gt_atTop (0 : ℕ)] with N hN
    exact (bestSumErr_bounds hA hc (Nat.cast_pos.mpr hN)).2.2

end

end EvenTemperedError
```

```lean
#print axioms EvenTemperedError.errors_at_hOpt
-- 'EvenTemperedError.errors_at_hOpt' depends on axioms: [propext, Classical.choice, Quot.sound]
#print axioms EvenTemperedError.maxErr_unique_min_ratio
-- 'EvenTemperedError.maxErr_unique_min_ratio' depends on axioms: [propext, Classical.choice, Quot.sound]
#print axioms EvenTemperedError.size_for_tolerance
-- 'EvenTemperedError.size_for_tolerance' depends on axioms: [propext, Classical.choice, Quot.sound]
#print axioms EvenTemperedError.bestSumErr_tendsto_zero
-- 'EvenTemperedError.bestSumErr_tendsto_zero' depends on axioms: [propext, Classical.choice, Quot.sound]
```

## What the statements say

In the definitions the parameters `A`, `c`, `n` and `h` are real numbers. `discErr A h` is $D(h)=e^{-A/h}$ and `cutErr c n h` is $C(h)=e^{-cnh}$. `maxErr` is $M(h)=\max(D(h),C(h))$ and `sumErr` is $S(h)=D(h)+C(h)$. `hOpt A c n` is $h_*=\sqrt{A/(cn)}$ and `errOpt A c n` is $E_*=e^{-\sqrt{Acn}}$. The names `hOpt` and `errOpt` assert nothing by themselves: the two numbers are defined by their closed forms, and their optimality is the content of the theorems. The hypotheses `hA`, `hc`, `hn` are $A>0$, $c>0$, $n>0$.

`maxErr_unique_min` has three parts. The spacing $h_*$ is positive, so it belongs to the allowed range. The value there is $M(h_*)=E_*$. For every $h>0$,

$$E_*\le M(h),\qquad M(h)=E_* \iff h=h_* .$$

Together these say that $M$ has a minimum on $(0,\infty)$, that the minimum is $E_*$, and that exactly one spacing reaches it.

`maxErr_unique_min_ratio` restates this for the ratio $\beta$ with $h=\ln\beta$, written `Real.log β`. The number $\beta_*=e^{h_*}$ exceeds one, every $\beta>1$ satisfies $E_*\le M(\ln\beta)$, and equality holds exactly for $\beta=\beta_*$.

`bestSumErr A c n` is defined as `sInf (sumErr A c n '' Ioi 0)`. Here `Ioi 0` is the interval $(0,\infty)$, the double prime forms the image, so the argument is the set $\{S(h):h>0\}$, and `sInf` takes its infimum, written $S_{\inf}$ below. Lean's `sInf` on the reals returns $0$ for a set that is empty or has no lower bound, and for that reason `bestSumErr_bounds` begins with an `IsGLB` clause: $S_{\inf}$ is a lower bound of all the sums, and every other lower bound is at most $S_{\inf}$. The remaining two clauses are

$$E_*\le S_{\inf}\le 2E_* .$$

The theorem gives neither the exact value of $S_{\inf}$ nor a spacing at which it is reached.

`size_for_tolerance` takes a tolerance with $0<\varepsilon<1$ (hypotheses `h0` and `h1`) and states an equivalence: there is an $h>0$ with $M(h)\le\varepsilon$ if and only if

$$n\ \ge\ \frac{(\ln\varepsilon)^2}{Ac}.$$

This statement concerns the maximum $M$, not the sum.

`bestSumErr_tendsto_zero` replaces the real parameter $n$ by a natural number $N$, regarded as a real through `(N : ℝ)`, keeps $A$ and $c$ fixed and positive, and states that $S_{\inf}(N)\to 0$ as $N\to\infty$. The expression `Tendsto ... atTop (𝓝 0)` in the file is the ordinary limit of a sequence. The infimum over $h$ is taken separately for each $N$, so the spacing is free to change with the size.

## The physics encoded in the model

An even-tempered set of Gaussians $e^{-\alpha_k r^2}$ has exponents in geometric progression, $\alpha_k=\alpha\,\beta^{k}$ with ratio $\beta>1$. The logarithms $t_k=\ln\alpha_k=\ln\alpha+kh$ form a uniform grid with step $h=\ln\beta>0$. This fixes the convention: $h$ is the natural logarithm of the ratio of neighbouring exponents, and it is dimensionless, as are the two exponents $A/h$ and $cnh$. A set of $n$ functions spans a range of about $nh$ in $\ln\alpha$; counting from the first exponent to the last gives $(n-1)h$, and since `n` is an arbitrary positive real either reading can be substituted, provided the number is positive.

The shape of the two error terms can be motivated by writing a radial function as a continuous superposition of Gaussians. For example, for $r>0$,

$$\frac1r=\frac{2}{\sqrt\pi}\int_0^\infty e^{-s^2r^2}\,ds=\frac{1}{\sqrt\pi}\int_{-\infty}^{\infty} e^{t/2}\,e^{-e^{t}r^2}\,dt,$$

where the second form follows from $s^2=e^t$, $ds=\tfrac12 e^{t/2}dt$. Replacing the integral by a sum over the grid $t_k$ gives an expansion in even-tempered Gaussians, and two approximations enter. The grid has a finite step, and for an integrand that is analytic in a strip around the real $t$ axis and decays towards both ends of the strip (here $|\mathrm{Im}\,t|<\pi/2$) the error of such a uniform sum is expected to fall like $e^{-A/h}$ as $h\to0$, with $A$ proportional to the width of the strip. The grid also has finitely many points, and if the integrand decays exponentially in $t$, as $e^{t/2}$ does for $t\to-\infty$, the omitted tail falls like $e^{-cnh}$ provided that the grid is extended towards that end in proportion to $nh$. For the tail at $t\to-\infty$ this means lowering the smallest exponent $\alpha$ as the set grows; at fixed $\alpha$ that tail remains. At fixed $n$ a fine grid covers a short range and a coarse grid samples poorly, so the two errors pull $h$ in opposite directions.

This motivation is not part of the file, which takes the two exponentials as definitions. No Gaussian, Hamiltonian, norm or energy appears in it. The prefactors of both terms are exactly one and there are no power-law factors in $h$ or $n$. The constants $A$ and $c$ do not depend on $h$ or $n$, and nothing fixes their values for a particular atom or target function. The smallest exponent $\alpha$ is not a variable: the model assumes a placement of the grid for which the cutoff error falls like $e^{-cnh}$, and a single constant $c$ stands for both the tight end and the diffuse end of the exponent range. Near-linear dependence among the functions at small $\beta$, which limits how fine a grid can be used in finite-precision arithmetic, is absent. The limit $S_{\inf}(N)\to0$ is a statement about the model function and is not a completeness theorem for even-tempered Gaussians in a Hilbert space.

For electronic-structure work the result bears on how the ratio $\beta$ of an even-tempered basis should vary with its size: within this simplified two-term model with unit prefactors, the best logarithmic spacing for the larger error is proportional to $n^{-1/2}$, and the error reached is exponential in $\sqrt n$ and not in $n$.

## Derivation by hand

**Balance point.** Set the two exponents equal. The equation $A/h=cnh$ gives $h^2=A/(cn)$, whose positive root is $h_*=\sqrt{A/(cn)}$; the radicand is positive because $A>0$ and $cn>0$. The defining relation is

$$cn\,h_*^2=A .$$

Multiplying by $cn$ gives $(cnh_*)^2=Acn$. Since $cnh_*>0$, it is the positive root, $cnh_*=\sqrt{Acn}$. Dividing $cn\,h_*^2=A$ by $h_*$ gives $A/h_*=cnh_*=\sqrt{Acn}$. Both exponents therefore equal $\sqrt{Acn}$, so

$$D(h_*)=C(h_*)=e^{-\sqrt{Acn}}=E_*,\qquad M(h_*)=\max(E_*,E_*)=E_* .$$

**Monotonicity.** Let $0<x<y$. Since $A>0$, $A/y<A/x$, hence $-A/x<-A/y$, and the exponential is strictly increasing, so $D(x)<D(y)$. For any real $x<y$, $cn>0$ gives $cnx<cny$, hence $-cny<-cnx$ and $C(y)<C(x)$. The discretization error rises strictly with $h$ on $h>0$ and the cutoff error falls strictly.

**Unique minimum.** Take $h>0$ with $h\ne h_*$. If $h<h_*$, then $E_*=C(h_*)<C(h)\le M(h)$. If $h>h_*$, then $E_*=D(h_*)<D(h)\le M(h)$. In both cases $M(h)>E_*$. Combined with $M(h_*)=E_*$, this gives $M(h)\ge E_*$ for all $h>0$, and equality cannot hold at any $h\neq h_*$. The square root in $E_*$ can also be seen directly: the product of the two exponents, $(A/h)(cnh)=Acn$, does not depend on $h$, the larger error belongs to the smaller exponent, and the smaller of two positive numbers with a fixed product is largest when they are equal.

**Ratio.** For $\beta>1$, $h=\ln\beta>0$, so the bound applies to $M(\ln\beta)$. The condition $\ln\beta=h_*$ is equivalent to $\beta=e^{h_*}$, and $e^{h_*}\ge 1+h_*>1$.

**Sum.** Both errors are exponentials and hence positive, so $D<D+C$ and $C<D+C$, which gives $M<S$. Each error is at most $M$, so $S\le 2M$. For every $h>0$ then $E_*\le M(h)<S(h)$, which makes $E_*$ a lower bound of the set of sums. The set is nonempty, since it contains $S(h_*)$, so its infimum exists. The infimum is at least the lower bound $E_*$, and it is at most any member of the set, in particular $S_{\inf}\le S(h_*)\le 2M(h_*)=2E_*$.

**Tolerance.** If some $h>0$ has $M(h)\le\varepsilon$, then $E_*\le M(h)\le\varepsilon$. Conversely, if $E_*\le\varepsilon$, the spacing $h_*$ serves. The question is thus whether $e^{-\sqrt{Acn}}\le\varepsilon$. Taking logarithms, which needs $\varepsilon>0$, turns this into $-\sqrt{Acn}\le\ln\varepsilon$, that is $-\ln\varepsilon\le\sqrt{Acn}$. For $\varepsilon<1$ the left side is positive, so squaring is reversible and gives $(\ln\varepsilon)^2\le Acn$. Dividing by $Ac>0$ gives the stated condition on $n$.

**Limit.** As $N\to\infty$, $AcN\to\infty$, so $\sqrt{AcN}\to\infty$ and $E_*(N)\to0$, and also $2E_*(N)\to0$. For $N\ge1$ the two-sided bound holds, so $S_{\inf}(N)$ is squeezed to zero.

## What depends on the hypotheses

With $A=0$ and $c,n>0$, the discretization term equals one for every $h>0$ while the cutoff term is below one, so $M(h)=1$ for all $h>0$ and the minimizer is not unique. The condition $\varepsilon<1$ cannot simply be removed from the tolerance criterion: with $A=c=n=1$ and $\varepsilon=e^2$, every $h>0$ has $M(h)<1<\varepsilon$, but $(\ln\varepsilon)^2/(Ac)=4$ exceeds $n=1$.

Two further observations rest on hand arguments only and have no counterpart among the theorems. First, $h_*$ need not minimize the sum. As $h\to\infty$, $D\to1$ and $C\to0$, so $S\to1$ and $S_{\inf}\le1$; when $\sqrt{Acn}<\ln2$ one has $S(h_*)=2E_*>1$, which lies strictly above the infimum. Second, if $h$ is held fixed while $n$ grows, then $M(h)\ge e^{-A/h}$ for every $n$, so the model error does not go to zero at a fixed ratio $\beta$.

## How the Lean proof follows the derivation

`hOpt_balance` is the balance step. It records $cn>0$ as `hk` and $A/(cn)>0$ as `hq`, obtains $h_*>0$ from `Real.sqrt_pos`, and squares the root with `Real.mul_self_sqrt`. Clearing the denominator yields `hsq'`, the relation $h_*^2\,cn=A$. The identity $Acn=(cnh_*)^2$ is `hs`, closed by `linear_combination (-(c * n)) * hsq'`, which is the multiplication by $cn$ done by hand. `Real.sqrt_sq`, supplied with $cnh_*\ge0$, selects the positive root and gives `h2`. For $A/h_*=\sqrt{Acn}$ the proof substitutes `h2`, multiplies through by $h_*$ with `div_eq_iff`, and is left with $A=cnh_*\cdot h_*$, a rearrangement of `hsq'`.

`discErr_strictMonoOn` and `cutErr_strictAnti` are the two monotonicity statements. Each first proves the inequality between exponents, by `div_lt_div_of_pos_left` for $A/y<A/x$ and by `mul_lt_mul_of_pos_left` for $cnx<cny$, then flips the sign with `linarith` and passes through the exponential with `Real.exp_lt_exp`. The first is restricted to `Ioi 0` by `StrictMonoOn`; the second, `StrictAnti`, holds on the whole real line.

`errors_at_hOpt` substitutes the two exponent identities into the definitions and gives $D(h_*)=C(h_*)=E_*$. `errOpt_lt_maxErr` is the case distinction: `lt_or_gt_of_ne` splits $h\neq h_*$ into $h<h_*$ and $h>h_*$, and each `calc` block is one of the chains written above, ending in `le_max_right` for the cutoff term or `le_max_left` for the discretization term.

`maxErr_unique_min` assembles these. `hval` is $M(h_*)=E_*$, from `max_self`. The lower bound is proved by cases on whether $h=h_*$, using `hval` in one case and the strict inequality in the other. The forward direction of the equivalence is by contradiction: if $M(h)=E_*$ and $h\ne h_*$, the strict inequality $E_*<M(h)$ is violated. The backward direction is substitution. `maxErr_unique_min_ratio` applies this theorem at $h=\ln\beta$, positive by `Real.log_pos`, converts between $\ln\beta=h_*$ and $\beta=e^{h_*}$ with `Real.exp_log` and `Real.log_exp`, and gets $e^{h_*}>1$ from `Real.add_one_le_exp`.

`maxErr_lt_sumErr_le` carries no hypotheses: $M<S\le2M$ holds for all real $A$, $c$, $n$, $h$, because it uses only positivity of the exponential (`p1`, `p2`) and the two inequalities $D\le M$, $C\le M$ (`q1`, `q2`). `max_lt` reduces $M<S$ to $D<S$ and $C<S$.

In `bestSumErr_bounds`, `hmem` places $S(h_*)$ in the set of sums, which makes the set nonempty (`hne`). `hlb` chains $E_*\le M(h)\le S(h)$ for an arbitrary member, and this lower bound is the witness for `hbdd`. The two properties of an infimum then do the remaining work. `csInf_le`, which needs the set bounded below, says the infimum is at most each member; it gives the first half of `IsGLB` and the first step of the final `calc`. `le_csInf`, which needs the set nonempty, says each lower bound is at most the infimum; it gives the second half of `IsGLB` and, applied to `hlb`, the bound $E_*\le S_{\inf}$. The final `calc` is $S_{\inf}\le S(h_*)\le2M(h_*)=2E_*$.

In `size_for_tolerance`, the equivalence `key` between $E_*\le\varepsilon$ and the condition on $n$ is a sequence of rewrites in the order of the hand calculation: `Real.le_log_iff_exp_le` takes the logarithm, `neg_le` moves the sign, `Real.le_sqrt'` squares using $-\ln\varepsilon>0$ from `hl`, and `div_le_iff₀` clears the denominator $Ac$ on the other side. What remains is $(-\ln\varepsilon)^2\le Acn$ against $(\ln\varepsilon)^2\le n\,(Ac)$, which `nlinarith` identifies. The two directions of the theorem are then $E_*\le M(h)\le\varepsilon$ and the choice $h=h_*$.

`bestSumErr_tendsto_zero` builds the limit in four steps. `h1` is $AcN\to\infty$. `h2` passes to the square root: given any $b$, eventually $AcN\ge b^2$, and then $b\le|b|\le\sqrt{AcN}$. `h3` composes this with $e^{-x}\to0$ to get $E_*(N)\to0$, and `h4` multiplies by two. The squeeze lemma `tendsto_of_tendsto_of_tendsto_of_le_of_le'` requires the two bounds only for all sufficiently large $N$. That form is used because `bestSumErr_bounds` needs a positive size and so does not apply at $N=0$; `eventually_gt_atTop` restricts to $N>0$, where its second and third clauses supply the lower and upper bounds.
